import Mathlib

/-!
# Heated plate with random power moves: response to a held move and the hold-time factor in the error of the time constant

A plate of uniform temperature and constant heat capacity Cs loses heat through a constant conductance G to surroundings at fixed temperature; its time constant is ts = Cs/G. The heater power is moved by us from its operating value and held. With t the time since the move, y0 and ysol are the temperature deviations from the operating point at the move and at time t, without disturbance.

The time constant is estimated by a least-squares first-order fit to exact temperature readings, one per independent, zero-mean random move, under white disturbance power. The symbol x is the hold time of a move divided by ts. For fixed record duration and move size, in the limit of strong excitation, the squared large-sample relative standard error of the estimate is proportional to (eˣ + 1)²/x. This factor is taken as given here.
-/

open Real

namespace HeatedPlateWithRandomPowerMoves

/-- For positive t, ts, Cs, us and y0, the temperature deviation ysol = y0·exp(−t/ts) + us·(ts/Cs)·(1 − exp(−t/ts)) satisfies the undisturbed heat balance: its derivative with respect to t is −ysol/ts + us/Cs. -/
theorem held_move_response_satisfies_heat_balance (t ts Cs us y0 ysol : ℝ) (ht : 0 < t) (hts : 0 < ts) (hCs : 0 < Cs) (hus : 0 < us)
    (hy0 : 0 < y0)
    (eysol : ysol = y0 * exp ((-t) / ts) + us * (ts / Cs) * (1 - exp ((-t) / ts))) :
    deriv (fun t ↦ y0 * exp ((-t) / ts) + us * (ts / Cs) * (1 - exp ((-t) / ts))) t = (-ysol) / ts + us / Cs := by
  subst eysol
  have hder : HasDerivAt (fun t ↦ y0 * exp ((-t) / ts) + us * (ts / Cs) * (1 - exp ((-t) / ts))) _ t :=
    (((hasDerivAt_id' _).fun_neg.div_const ts).exp.const_mul y0).fun_add ((((hasDerivAt_id' _).fun_neg.div_const ts).exp.const_sub 1).const_mul (us * (ts / Cs)))
  rw [hder.deriv]
  field_simp
  ring

/-- For x > 0, the logarithm of the hold-time factor (eˣ + 1)²/x has the derivative 2/(1 + e⁻ˣ) − 1/x with respect to x. -/
theorem log_derivative_of_hold_time_error_factor (x : ℝ) (hx : 0 < x) :
    deriv (fun x ↦ log ((exp x + 1) ^ 2 / x)) x = 2 / (1 + exp (-x)) - 1 / x := by
  have hder : HasDerivAt (fun x ↦ log ((exp x + 1) ^ 2 / x)) _ x :=
    ((((hasDerivAt_id' _).exp.add_const 1).fun_pow 2).fun_div (hasDerivAt_id' _) (by positivity)).log (by positivity)
  rw [hder.deriv]
  simp only [Real.exp_add, Real.exp_sub, Real.exp_neg]
  field_simp
  ring

end HeatedPlateWithRandomPowerMoves
